import Mathlib

/-!
# Jacobi iteration for the two-state Bloch equation

A real symmetric Hamiltonian couples an orthonormal model state |p⟩ and external state |q⟩, with Hpp = a, Hqq = a + D, Hpq = v, and D, v ≠ 0. Let g = v/D. For an eigenstate |p⟩ + X|q⟩, the Bloch equation gives v + DX − vX² = 0. Its root of smaller magnitude is Xs = (1 − √(1 + 4g²))/(2g). The Jacobi iteration seeks this root by repeatedly applying the map x ↦ g(x² − 1) to a trial amplitude x, starting from zero. The symbol slope is the derivative of this map with respect to x at Xs, the factor multiplying a small error in each step. With the rescaled amplitude z = gx and s = g², one iteration step becomes f(z) = z² − s.
-/

open Real

namespace JacobiIterationForTheTwoState

/-- For g > 0, the derivative of the Jacobi map x ↦ g(x² − 1) at the small root Xs equals 1 − √(1 + 4g²). -/
theorem jacobi_map_slope_at_small_root (g Xs slope : ℝ) (hg : 0 < g) (eXs : Xs = (1 - √(1 + 4 * g ^ 2)) / (2 * g))
    (eslope : slope = deriv (fun x ↦ g * (x ^ 2 - 1)) Xs) :
    slope = 1 - √(1 + 4 * g ^ 2) := by
  subst eslope eXs
  have hder : HasDerivAt (fun x ↦ g * (x ^ 2 - 1)) _ ((1 - √(1 + 4 * g ^ 2)) / (2 * g)) :=
    (((hasDerivAt_id' _).fun_pow 2).sub_const 1).const_mul g
  rw [hder.deriv]
  grind

/-- For s > 0 and the rescaled Jacobi map f(z) = z² − s, the change over two steps, f(f(z)) − z, factorizes as (z² − z − s)(z² + z + 1 − s). -/
theorem jacobi_two_step_change_factorizes (z s : ℝ) (hs : 0 < s) :
    (z ^ 2 - s) ^ 2 - s - z = (z ^ 2 - z - s) * (z ^ 2 + z + 1 - s) := by
  ring

end JacobiIterationForTheTwoState
